import Mathlib

/-!
# Plasmon-pole model of the electron gas: dispersion, coupling and screened exchange

The plasmon-pole model approximates screening in a homogeneous electron gas at zero temperature. In Hartree atomic units, q is the wave number, kf the Fermi wave number, nn = kf³/(3π²) the density, vol the volume and v = 4π/q² the Coulomb interaction. The free-gas density response at frequency z is taken as χ₀ = nn·q²/(z²−s1²). Its pole frequency s1 is matched to the limits of the static Lindhard response through s1² = −nn·q²/χ₀(q,0). The screened interaction is U = v/(1−vχ₀). The plasma frequency is s2, with s2² = 4π·nn, and the plasmon frequency is w, with w² = s1²+s2². Alternatively, density fluctuations are treated as harmonic oscillations of a charged fluid. In the self-energy, z is the electron's frequency minus the energy of the intermediate state.
-/

open Real

namespace PlasmonPoleModelOfTheElectron

/-- With the small-q static response −kf/π², the squared pole frequency −nn·q²/χ₀(q,0) equals kf²q²/3. -/
theorem pole_frequency_sq_from_small_q_response (q kf : ℝ) (hq : 0 < q) (hkf : 0 < kf) :
    kf ^ 3 / (3 * π ^ 2) * q ^ 2 / (kf / π ^ 2) = kf ^ 2 * q ^ 2 / 3 := by
  field_simp

/-- With the large-q static response −(kf/π²)/(3y²), where y = q/(2kf), the squared pole frequency −nn·q²/χ₀(q,0) equals q⁴/4. -/
theorem pole_frequency_sq_from_large_q_response (q kf : ℝ) (hq : 0 < q) (hkf : 0 < kf) :
    kf ^ 3 / (3 * π ^ 2) * q ^ 2 / (kf / π ^ 2 / (3 * (q / (2 * kf)) ^ 2)) = q ^ 4 / 4 := by
  field_simp
  ring

/-- Away from the poles, the screening factor U/v = 1/(1 − s2²/(z² − s1²)) equals 1 + s2²/(z² − s1² − s2²). -/
theorem screening_factor_plasmon_pole_form (s1 s2 z : ℝ) (hs1 : 0 < s1) (hs2 : 0 < s2) (hne : 1 - s2 ^ 2 / (z ^ 2 - s1 ^ 2) ≠ 0)
    (hne1 : z ^ 2 - s1 ^ 2 ≠ 0) (hne2 : z ^ 2 - s1 ^ 2 - s2 ^ 2 ≠ 0) :
    1 / (1 - s2 ^ 2 / (z ^ 2 - s1 ^ 2)) = 1 + s2 ^ 2 / (z ^ 2 - s1 ^ 2 - s2 ^ 2) := by
  field_simp
  ring

/-- The frequency-dependent part s2²/(z² − w²) of the screening factor is the sum of two simple poles, at z = w with residue s2²/(2w) and at z = −w with the opposite residue. -/
theorem plasmon_term_splits_into_two_poles (w s2 z : ℝ) (hw : 0 < w) (hs2 : 0 < s2) (hne : z ^ 2 - w ^ 2 ≠ 0) (hne1 : z - w ≠ 0)
    (hne2 : z + w ≠ 0) :
    s2 ^ 2 / (z ^ 2 - w ^ 2) = s2 ^ 2 / (2 * w) * (1 / (z - w) - 1 / (z + w)) := by
  field_simp
  ring

/-- The stiffness of a fluid mode, made of Coulomb, Thomas–Fermi and von Weizsäcker terms, divided by its mass 1/(vol·nn·q²), equals 4π·nn + kf²q²/3 + q⁴/4, the squared plasmon frequency. -/
theorem fluid_stiffness_over_mass_gives_plasmon_dispersion (q kf nn vol : ℝ) (hq : 0 < q) (hkf : 0 < kf) (hnn : 0 < nn) (hvol : 0 < vol) :
    (4 * π / q ^ 2 + kf ^ 2 / (3 * nn) + q ^ 2 / (4 * nn)) / vol * (vol * nn * q ^ 2) = 4 * π * nn + kf ^ 2 * q ^ 2 / 3 + q ^ 4 / 4 := by
  field_simp

/-- The squared electron–plasmon coupling, (v/vol)² times the squared zero-point density amplitude vol·nn·q²/(2w), equals (v/vol)·4π·nn/(2w). -/
theorem electron_plasmon_coupling_sq (q w nn vol : ℝ) (hq : 0 < q) (hw : 0 < w) (hnn : 0 < nn) (hvol : 0 < vol) :
    (4 * π / (q ^ 2 * vol)) ^ 2 * vol * nn * q ^ 2 / (2 * w) = 4 * π / q ^ 2 / vol * (4 * π * nn) / (2 * w) := by
  field_simp

/-- Away from the poles, the self-energy terms that multiply the occupation of the intermediate state, in units of v, add up to the screened exchange −(1 − s2²/(w² − z²)). These terms are the bare exchange −1 and the plasmon terms (s2²/(2w))·(1/(z + w) − 1/(z − w)). -/
theorem occupied_state_terms_combine_into_screened_exchange (w s2 z : ℝ) (hw : 0 < w) (hs2 : 0 < s2) (hne : z + w ≠ 0) (hne1 : z - w ≠ 0)
    (hne2 : w ^ 2 - z ^ 2 ≠ 0) :
    (-1) + s2 ^ 2 / (2 * w) * (1 / (z + w) - 1 / (z - w)) = -(1 - s2 ^ 2 / (w ^ 2 - z ^ 2)) := by
  field_simp
  ring

end PlasmonPoleModelOfTheElectron
